import Mathlib

/-!
# Two-loop effective potential and a model of the H adsorption height on W(100)

A particle of mass m moves in a convex one-dimensional potential V(x) at zero temperature. Its effective potential, the least energy at given mean position, is expanded formally in hb = ħ; its minimum gives the ground energy and mean position. The angular frequency w satisfies m·w² = V″, at the mean position in the first theorem and at the classical minimum x_c afterwards. Vₙ is the nth x-derivative of V, v4 = V₄, and sig2 = hb/(2·m·w) is the harmonic position variance.

A model of H on W(100) (height x, rigid substrate, no lateral motion) takes V = Vmod = m·w²·vy/aa², with inverse length aa, y = aa·(x−x_c) and vy = y²/2−y³/2+7y⁴/24. Here sy = d²vy/dy², gs = hb·aa²/(m·w) is dimensionless, and at x_c, V₃ = −3·m·w²·aa, V₄ = 7·m·w²·aa², V₅ = 0. The perturbative coefficient formulas are taken as given.
-/

open Real

namespace TwoLoopEffectivePotentialAndA

/-- The quartic vertex's contribution to the effective potential, (v4/24)·3·sig2², equals hb²·v4/(32·m²·w²). -/
theorem quartic_vertex_two_loop_term (hb m w v4 sig2 : ℝ) (hhb : 0 < hb) (hm : 0 < m) (hw : 0 < w)
    (esig2 : sig2 = hb / (2 * m * w)) :
    v4 * 3 * sig2 ^ 2 / 24 = hb ^ 2 * v4 / (32 * m ^ 2 * w ^ 2) := by
  subst esig2
  ring

/-- The dimensionless curvature of the model potential, sy = 1 − 3y + 7y²/2, equals 5/14 plus the square term (7/2)·(y − 3/7)². -/
theorem model_curvature_completed_square (y sy : ℝ) (esy : sy = 1 - 3 * y + 7 * y ^ 2 / 2) :
    sy = 5 / 14 + 7 * (y - 3 / 7) ^ 2 / 2 := by
  subst esy
  ring

/-- The model potential equals the oscillator quantum hb·w times vy/gs. -/
theorem model_potential_in_oscillator_units (hb m w aa y vy Vmod gs : ℝ) (hhb : 0 < hb) (hm : 0 < m) (hw : 0 < w) (haa : 0 < aa)
    (evy : vy = y ^ 2 / 2 - y ^ 3 / 2 + 7 * y ^ 4 / 24)
    (eVmod : Vmod = m * w ^ 2 * vy / aa ^ 2) (egs : gs = hb * aa ^ 2 / (m * w)) :
    Vmod = hb * w * vy / gs := by
  subst egs eVmod evy
  field_simp

/-- With the model's V₃, the first-order shift of the mean height, −hb·V₃/(4·m²·w³), equals 3·gs/4 in units of 1/aa. -/
theorem model_first_order_height_shift (hb m w aa gs : ℝ) (hhb : 0 < hb) (hm : 0 < m) (hw : 0 < w) (haa : 0 < aa)
    (egs : gs = hb * aa ^ 2 / (m * w)) :
    aa * hb * ((-((-3) * m * w ^ 2 * aa)) / (4 * m ^ 2 * w ^ 3)) = 3 * gs / 4 := by
  subst egs
  field_simp

/-- With the model's derivatives at x_c, the second-order shift of the mean height, hb²·[−V₅/(32·m³·w⁴) + 31·V₃·V₄/(288·m⁴·w⁶) − 11·V₃³/(144·m⁵·w⁸)], equals −19·gs²/96 in units of 1/aa. -/
theorem model_second_order_height_shift (hb m w aa gs : ℝ) (hhb : 0 < hb) (hm : 0 < m) (hw : 0 < w) (haa : 0 < aa)
    (egs : gs = hb * aa ^ 2 / (m * w)) :
    aa * hb ^ 2 * ((-0) / (32 * m ^ 3 * w ^ 4) + 31 * ((-3) * m * w ^ 2 * aa) * (7 * m * w ^ 2 * aa ^ 2) / (288 * m ^ 4 * w ^ 6) - 11 * ((-3) * m * w ^ 2 * aa) ^ 3 / (144 * m ^ 5 * w ^ 8)) = (-19) * gs ^ 2 / 96 := by
  subst egs
  field_simp
  ring

/-- With the model's derivatives at x_c, the second-order term of the ground energy, hb²·[V₄/(32·m²·w²) − 11·V₃²/(288·m³·w⁴)], equals −hb·w·gs/8. -/
theorem model_second_order_ground_energy_correction (hb m w aa gs : ℝ) (hhb : 0 < hb) (hm : 0 < m) (hw : 0 < w) (haa : 0 < aa)
    (egs : gs = hb * aa ^ 2 / (m * w)) :
    hb ^ 2 * (7 * m * w ^ 2 * aa ^ 2 / (32 * m ^ 2 * w ^ 2) - 11 * ((-3) * m * w ^ 2 * aa) ^ 2 / (288 * m ^ 3 * w ^ 4)) = (-hb) * w * gs / 8 := by
  subst egs
  field_simp
  ring

/-- With the model's V₃, the amount hb²·V₃²/(32·m³·w⁴) by which the effective potential falls at second order on moving from x_c to its minimum equals 9·hb·w·gs/32. -/
theorem model_energy_lowering_from_displacement (hb m w aa gs : ℝ) (hhb : 0 < hb) (hm : 0 < m) (hw : 0 < w) (haa : 0 < aa)
    (egs : gs = hb * aa ^ 2 / (m * w)) :
    hb ^ 2 * (((-3) * m * w ^ 2 * aa) ^ 2 / (32 * m ^ 3 * w ^ 4)) = 9 * hb * w * gs / 32 := by
  subst egs
  field_simp
  ring

end TwoLoopEffectivePotentialAndA
